import Mathlib

/-!
# Sensitivity of an inferred tunnel barrier height at a metal–semiconductor contact

A metal contacts a degenerate n-type semiconductor with g equal isotropic valleys at zero temperature. Electrons tunnel through a parabolic depletion barrier, with WKB transmission and conserved transverse momentum. The conductance G = dJ/dV, with J the current density and V the forward bias, has a kink where the bias energy equals the Fermi degeneracy. The barrier height above the metal's Fermi level is then ph = v · log(C v⁴ / (X³ q1)), with the effective mass eliminated through the valley filling. Here v is the tunnelling energy E₀₀, X the Fermi degeneracy (Fermi level above the bulk band edge), and q1 the upward jump of dG/dV at the kink. The constant is C = 18π³ε²/(g q h), with ε the absolute permittivity, q the elementary charge and h Planck's constant.
-/

open Real

namespace SensitivityOfAnInferredTunnelBarrier

/-- The tunnelling energy times the derivative of the barrier height with respect to it, at fixed Fermi degeneracy and slope jump, equals the barrier height plus four times the tunnelling energy. -/
theorem barrier_height_sensitivity_to_tunnelling_energy (v X C q1 ph : ℝ) (hv : 0 < v) (hX : 0 < X) (hC : 0 < C) (hq1 : 0 < q1)
    (eph : ph = v * log (C * v ^ 4 / (X ^ 3 * q1))) :
    v * deriv (fun v ↦ v * log (C * v ^ 4 / (X ^ 3 * q1))) v = ph + 4 * v := by
  subst eph
  have hder : HasDerivAt (fun v ↦ v * log (C * v ^ 4 / (X ^ 3 * q1))) _ v :=
    (hasDerivAt_id' _).fun_mul (((((hasDerivAt_id' _).fun_pow 4).const_mul C).div_const (X ^ 3 * q1)).log (by positivity))
  rw [hder.deriv]
  field_simp
  ring

/-- The Fermi degeneracy times the derivative of the barrier height with respect to it, at fixed tunnelling energy and slope jump, equals minus three times the tunnelling energy. -/
theorem barrier_height_sensitivity_to_fermi_degeneracy (v X C q1 : ℝ) (hv : 0 < v) (hX : 0 < X) (hC : 0 < C) (hq1 : 0 < q1) :
    X * deriv (fun X ↦ v * log (C * v ^ 4 / (X ^ 3 * q1))) X = (-3) * v := by
  have hder : HasDerivAt (fun X ↦ v * log (C * v ^ 4 / (X ^ 3 * q1))) _ X :=
    (((hasDerivAt_const _ (C * v ^ 4)).fun_div (((hasDerivAt_id' _).fun_pow 3).mul_const q1) (by positivity)).log (by positivity)).const_mul v
  rw [hder.deriv]
  field_simp
  ring

/-- The jump of dG/dV times the derivative of the barrier height with respect to that jump, at fixed tunnelling energy and Fermi degeneracy, equals minus the tunnelling energy. -/
theorem barrier_height_sensitivity_to_slope_jump (v X C q1 : ℝ) (hv : 0 < v) (hX : 0 < X) (hC : 0 < C) (hq1 : 0 < q1) :
    q1 * deriv (fun q1 ↦ v * log (C * v ^ 4 / (X ^ 3 * q1))) q1 = -v := by
  have hder : HasDerivAt (fun q1 ↦ v * log (C * v ^ 4 / (X ^ 3 * q1))) _ q1 :=
    (((hasDerivAt_const _ (C * v ^ 4)).fun_div ((hasDerivAt_id' _).const_mul (X ^ 3)) (by positivity)).log (by positivity)).const_mul v
  rw [hder.deriv]
  field_simp
  ring

end SensitivityOfAnInferredTunnelBarrier
